import Mathlib

/-!
# Mathieu stability zones: algebra of the 1/h correction to the width

Mathieu's equation y″ + (E − 4h²sin²x)y = 0 has exponentially narrow stability zones. Their widths Wₙ are expanded for fixed zone index n as h → ∞, assuming local expansions match in overlapping ranges. The theorems take n as a positive real; mm is m = 2n+1.

Route one writes a single-well state of squared norm N as y = exp(−2h(1−cos x))u. In the well u ≈ Heₙ(4√h·t), a monic Hermite polynomial, with t = sin(x/2). Under the barrier u = K·A(x)[1+g(x)/h], with A = tanⁿ(x/2)/cos(x/2) and g = (4m−(m²+3)cos x)/(32sin²x). Taking edge solutions as sums and differences of neighbouring well states gives Wₙ ≈ 32h·exp(−4h)K²/N through relative order 1/h.

Route two matches the Fourier coefficients f(p), normalised at p → +∞, to their central form M·exp(−η²/4)[Heₙ + (Heₙ₊₄ − (8n+12)Heₙ₊₂ + …)/(192h)], with argument η = p/√h; then Wₙ ∝ 1/(√h·M²).
-/

open Real

namespace MathieuStabilityZonesAlgebraOfThe

/-- The relative 1/h correction to the tⁿ term of u has coefficient −(n+1)²(n+2)/64 in the well and (n+1)²(4−n)/64 under the barrier. The first minus the second is −3(n+1)²/32, the coefficient of the relative 1/h correction to K. -/
theorem barrier_amplitude_correction_from_matching (n : ℝ) (hn : 0 < n) :
    (-(n + 1) ^ 2) * (n + 2) / 64 - (n + 1) ^ 2 * (4 - n) / 64 = (-3) * (n + 1) ^ 2 / 32 := by
  ring

/-- At the barrier top x = π/2, the correction function g equals m/8, where m = 2n+1. -/
theorem barrier_correction_function_at_barrier_top (n mm : ℝ) (hn : 0 < n) (hne : 32 * (sin (π / 2)) ^ 2 ≠ 0) (emm : mm = 2 * n + 1) :
    (4 * (2 * n + 1) - ((2 * n + 1) ^ 2 + 3) * cos (π / 2)) / (32 * (sin (π / 2)) ^ 2) = mm / 8 := by
  subst emm
  simp
  ring

/-- In units of −1/(32h), the relative corrections 6(n+1)² from K² and 2n+1 from 1/N add up to 6n² + 14n + 7, the coefficient in the correction to the zone width. -/
theorem width_correction_from_amplitude_and_norm (n : ℝ) (hn : 0 < n) :
    6 * (n + 1) ^ 2 + 2 * n + 1 = 6 * n ^ 2 + 14 * n + 7 := by
  ring

/-- The ηⁿ coefficients of Heₙ₊₄, −(8n+12)Heₙ₊₂ and −η⁴Heₙ, written as polynomials in n, summed and divided by 192, give (2n³ + 7n² + 11n + 5)/64. This is the coefficient of ηⁿ/h in the central form of f divided by M·exp(−η²/4 + η⁴/(192h)). -/
theorem central_fourier_correction_from_hermite_terms (n : ℝ) (hn : 0 < n) :
    ((n + 4) * (n + 3) * (n + 2) * (n + 1) / 8 + (8 * n + 12) * (n + 2) * (n + 1) / 2 - n * (n - 1) * (n - 2) * (n - 3) / 8) / 192 = (2 * n ^ 3 + 7 * n ^ 2 + 11 * n + 5) / 64 := by
  ring

/-- In units of 1/(64h), the relative correction to the matched ηⁿ term is 2n³ + 13n² + 25n + 12 for the form of f normalised at infinity and 2n³ + 7n² + 11n + 5 for the central form. Their difference, the relative correction to M in these units, is 6n² + 14n + 7. -/
theorem cubic_terms_cancel_in_fourier_amplitude_correction (n : ℝ) (hn : 0 < n) :
    2 * n ^ 3 + 13 * n ^ 2 + 25 * n + 12 - (2 * n ^ 3 + 7 * n ^ 2 + 11 * n + 5) = 6 * n ^ 2 + 14 * n + 7 := by
  ring

end MathieuStabilityZonesAlgebraOfThe
